import Mathlib

/-!
# Carbon deposition limit in hydrogen-fed metal-organic growth of platinum

A precursor decomposes completely to pure platinum and an ideal CH₄/H₂/argon gas at fixed temperature and total pressure; graphite can deposit through CH₄ ⇌ C + 2H₂. Per platinum atom, cs and bs count the precursor's carbon and hydrogen atoms, ns the H₂ molecules fed, ms the argon atoms, hs = ns+bs/2−2cs the H₂ molecules before deposition, xs the deposited carbon atoms, and js added CH₂ units. Ks is the value of Q = p(H₂)²/p(CH₄) in equilibrium with graphite. Ps is the summed pressure of CH₄ and H₂ before deposition, except in the last theorem on the deposited amount, where it is the total pressure. Before deposition, the gas has carbon activity A = Ks/Q and C/H atomic ratio r = cs/(bs+2ns) = cs/(4cs+2hs). Graphite is absent at equilibrium when r ≤ r* = (1−s)/4, where s = √(Ks/(Ks+4Ps)).
-/

open Real

namespace CarbonDepositionLimitInHydrogenFed

/-- The reaction quotient divided by the total pressure, (hs + 2xs)²/((cs − xs)(cs + hs + ms + xs)), has the logarithmic derivative 4/(hs + 2xs) + 1/(cs − xs) − 1/(cs + hs + ms + xs) with respect to the deposited carbon xs. -/
theorem log_derivative_of_reaction_quotient (cs hs ms xs : ℝ) (hcs : 0 < cs) (hhs : 0 < hs) (hms : 0 < ms) (hxs : 0 < xs)
    (hne : (cs - xs) * (cs + hs + ms + xs) ≠ 0) (hne1 : cs - xs ≠ 0) :
    deriv (fun xs ↦ (hs + 2 * xs) ^ 2 / ((cs - xs) * (cs + hs + ms + xs))) xs * (cs - xs) * (cs + hs + ms + xs) / (hs + 2 * xs) ^ 2 = 4 / (hs + 2 * xs) + 1 / (cs - xs) - 1 / (cs + hs + ms + xs) := by
  have hder : HasDerivAt (fun xs ↦ (hs + 2 * xs) ^ 2 / ((cs - xs) * (cs + hs + ms + xs))) _ xs :=
    ((((hasDerivAt_id' _).const_mul 2).const_add hs).fun_pow 2).fun_div (((hasDerivAt_id' _).const_sub cs).fun_mul ((hasDerivAt_id' _).const_add (cs + hs + ms))) hne
  rw [hder.deriv]
  field_simp
  ring

/-- The carbon activity before deposition, A = (Ks/Ps)·cs(cs + hs)/hs², equals (Ks/(4Ps))·(1/(1 − 4r)² − 1), where r = cs/(4cs + 2hs). -/
theorem carbon_activity_in_terms_of_carbon_hydrogen_ratio (Ks Ps cs hs : ℝ) (hKs : 0 < Ks) (hPs : 0 < Ps) (hcs : 0 < cs) (hhs : 0 < hs)
    (hne : (1 - 4 * cs / (4 * cs + 2 * hs)) ^ 2 ≠ 0) :
    Ks / Ps * cs * (cs + hs) / hs ^ 2 = Ks / (4 * Ps) * (1 / (1 - 4 * cs / (4 * cs + 2 * hs)) ^ 2 - 1) := by
  field_simp
  ring

/-- At fixed Ps, the limiting C/H ratio satisfies Ks·∂r*/∂Ks = −s(1 − s²)/8. -/
theorem slope_of_limit_in_log_equilibrium_constant (Ks Ps : ℝ) (hKs : 0 < Ks) (hPs : 0 < Ps) :
    Ks * deriv (fun Ks ↦ (1 - √(Ks / (Ks + 4 * Ps))) / 4) Ks = (-√(Ks / (Ks + 4 * Ps))) * (1 - Ks / (Ks + 4 * Ps)) / 8 := by
  have hder : HasDerivAt (fun Ks ↦ (1 - √(Ks / (Ks + 4 * Ps))) / 4) _ Ks :=
    ((((hasDerivAt_id' _).fun_div ((hasDerivAt_id' _).add_const (4 * Ps)) (by positivity)).sqrt (by positivity)).const_sub 1).div_const 4
  rw [hder.deriv]
  grind

/-- At fixed Ks, the limiting C/H ratio satisfies Ps·∂r*/∂Ps = s(1 − s²)/8, where Ps is the summed pressure of methane and hydrogen. -/
theorem slope_of_limit_in_log_pressure (Ks Ps : ℝ) (hKs : 0 < Ks) (hPs : 0 < Ps) :
    Ps * deriv (fun Ps ↦ (1 - √(Ks / (Ks + 4 * Ps))) / 4) Ps = √(Ks / (Ks + 4 * Ps)) * (1 - Ks / (Ks + 4 * Ps)) / 8 := by
  have hder : HasDerivAt (fun Ps ↦ (1 - √(Ks / (Ks + 4 * Ps))) / 4) _ Ps :=
    ((((hasDerivAt_const _ Ks).fun_div (((hasDerivAt_id' _).const_mul 4).const_add Ks) (by positivity)).sqrt (by positivity)).const_sub 1).div_const 4
  rw [hder.deriv]
  grind

/-- At Ks = 2Ps, the quantity s² = Ks/(Ks + 4Ps) equals 1/3. -/
theorem s_squared_is_one_third_when_constant_is_twice_pressure (Ps : ℝ) (hPs : 0 < Ps) :
    2 * Ps / (2 * Ps + 4 * Ps) = 1 / 3 := by
  field_simp
  ring

/-- The derivative of the C/H ratio r = cs/(bs + 2ns) with respect to the hydrogen feed ns is −2r/(bs + 2ns). -/
theorem slope_of_carbon_hydrogen_ratio_in_hydrogen_feed (cs bs ns : ℝ) (hcs : 0 < cs) (hbs : 0 < bs) (hns : 0 < ns) :
    deriv (fun ns ↦ cs / (bs + 2 * ns)) ns = (-2) * (cs / (bs + 2 * ns)) / (bs + 2 * ns) := by
  have hder : HasDerivAt (fun ns ↦ cs / (bs + 2 * ns)) _ ns :=
    (hasDerivAt_const _ cs).fun_div (((hasDerivAt_id' _).const_mul 2).const_add bs) (by positivity)
  rw [hder.deriv]
  field_simp
  ring

/-- The C/H ratio with js added CH₂ units, (cs + js)/(bs + 2ns + 2js), has the derivative (1 − 2r)/(bs + 2ns) with respect to js at js = 0, where r = cs/(bs + 2ns). -/
theorem slope_of_carbon_hydrogen_ratio_in_added_methylene (cs bs ns : ℝ) (hcs : 0 < cs) (hbs : 0 < bs) (hns : 0 < ns)
    (hne : bs + 2 * ns + 2 * 0 ≠ 0) :
    deriv (fun js ↦ (cs + js) / (bs + 2 * ns + 2 * js)) 0 = (1 - 2 * cs / (bs + 2 * ns)) / (bs + 2 * ns) := by
  have hder : HasDerivAt (fun js ↦ (cs + js) / (bs + 2 * ns + 2 * js)) _ 0 :=
    ((hasDerivAt_id' _).const_add cs).fun_div (((hasDerivAt_id' _).const_mul 2).const_add (bs + 2 * ns)) (by positivity)
  rw [hder.deriv]
  field_simp
  ring

/-- With Ps the total pressure, the left side minus the right side of the equilibrium condition Ps(hs + 2xs)² = Ks(cs − xs)(cs + hs + ms + xs) equals (4Ps + Ks)xs² + (4hs·Ps + Ks(hs + ms))xs + Ps·hs²(1 − A). Here A = (Ks/Ps)·cs(cs + hs + ms)/hs² is the carbon activity before deposition. -/
theorem equilibrium_condition_as_quadratic_in_deposited_carbon (Ks Ps cs hs ms xs : ℝ) (hKs : 0 < Ks) (hPs : 0 < Ps) (hcs : 0 < cs) (hhs : 0 < hs)
    (hms : 0 < ms) (hxs : 0 < xs) :
    Ps * (hs + 2 * xs) ^ 2 - Ks * (cs - xs) * (cs + hs + ms + xs) = (4 * Ps + Ks) * xs ^ 2 + (4 * hs * Ps + Ks * (hs + ms)) * xs + Ps * hs ^ 2 * (1 - Ks / Ps * cs * (cs + hs + ms) / hs ^ 2) := by
  field_simp
  ring

end CarbonDepositionLimitInHydrogenFed
